import Mathlib

/-!
# Hole trapping in a biased buried oxide: steps in integrating the dose equation

An irradiated oxide of thickness t and permittivity ε lies between a grounded silicon film and a gate at positive voltage V. A sheet at distance x from the film contains N_T traps per area, N of them holding holes. The gate-side field E, which supplies the holes, vanishes at N_c = εV/(qx), q being the elementary charge. Assume uniform pair generation with yield E/(E+E₀), transport by drift only, negligible mobile space charge, hole capture proportional to N_T−N, and no release or electron capture.

In the theorems, w = N/N_c, rs = N_c/N_T and bs = E₀t/V. With dose D and a constant dose scale D₀, the model gives the trapping rate

D₀·dw/dD = (1−w)(1−rs·w)/(1−w+bs)

for 0 ≤ w < min(1, 1/rs). The theorems are steps in integrating its reciprocal to obtain D/D₀.
-/

open Real

namespace HoleTrappingInABiasedBuried

/-- For positive bs, w and rs with rs ≠ 1, w ≠ 1 and rs·w ≠ 1, the reciprocal trapping rate (1−w+bs)/((1−w)(1−rs·w)) has the partial fraction decomposition 1/(1−rs·w) + (bs/(1−rs))·(1/(1−w) − rs/(1−rs·w)). -/
theorem reciprocal_trapping_rate_partial_fractions (bs w rs : ℝ) (hbs : 0 < bs) (hw : 0 < w) (hrs : 0 < rs)
    (hne : (1 - w) * (1 - rs * w) ≠ 0) (hne1 : 1 - rs * w ≠ 0) (hne2 : 1 - rs ≠ 0)
    (hne3 : 1 - w ≠ 0) :
    (1 - w + bs) / ((1 - w) * (1 - rs * w)) = 1 / (1 - rs * w) + bs / (1 - rs) * (1 / (1 - w) - rs / (1 - rs * w)) := by
  grind

/-- For positive bs and w with w ≠ 1, the derivative of −log(1−w) + bs·w/(1−w) with respect to w is (1−w+bs)/(1−w)². This is the reciprocal trapping rate at rs = 1, where the density N_c at which the gate-side field vanishes equals the trap density N_T. -/
theorem reciprocal_trapping_rate_antiderivative_at_crossover (bs w : ℝ) (hbs : 0 < bs) (hw : 0 < w) (hne : 1 - w ≠ 0) (hne1 : (1 - w) ^ 2 ≠ 0) :
    deriv (fun w ↦ (-log (1 - w)) + bs * w / (1 - w)) w = (1 - w + bs) / (1 - w) ^ 2 := by
  have hder : HasDerivAt (fun w ↦ (-log (1 - w)) + bs * w / (1 - w)) _ w :=
    (((hasDerivAt_id' _).const_sub 1).log hne).fun_neg.fun_add (((hasDerivAt_id' _).const_mul bs).fun_div ((hasDerivAt_id' _).const_sub 1) hne)
  rw [hder.deriv]
  field_simp
  ring

end HoleTrappingInABiasedBuried
